import Mathlib

/-!
# Phase error and focus sensitivity for a periodically etched transparent plate

A thin transparent plate of refractive index nn and unetched thickness Tp, in a medium of index 1, has etch depth d = dd − hh·cos(2πfx), with mean dd, error amplitude hh and spatial frequency f. Coherent light of wavelength λ at normal incidence crosses the optical path nn·(Tp − d) + d. In the phase-difference theorem, kk is the wavenumber 2π/λ.

For a weak phase amplitude a and scalar, paraxial, aberration-free imaging, the signed modulation of the image at frequency f is mm = 2a·sin χ, with defocus phase χ = kk·(sr − sp). Here, and in the derivative theorem, kk is instead the defocus coefficient πλf²; sr is the focus-stage reading and sp is the reading adopted as true focus. A single image thus gives the estimate a = mm/(2 sin χ).
-/

open Real

namespace PhaseErrorAndFocusSensitivityFor

/-- The phase accumulated at the shallowest etch depth, dd − hh, exceeds that at the deepest, dd + hh, by 2·kk·(nn − 1)·hh, where kk is the wavenumber. -/
theorem peak_to_valley_phase_difference (nn Tp dd hh kk : ℝ) (hnn : 0 < nn) (hTp : 0 < Tp) (hdd : 0 < dd) (hhh : 0 < hh)
    (hkk : 0 < kk) :
    kk * (nn * (Tp - (dd - hh)) + (dd - hh) - (nn * (Tp - (dd + hh)) + (dd + hh))) = 2 * kk * (nn - 1) * hh := by
  ring

/-- For positive kk, mm, sp and sr with sin χ ≠ 0, where χ = kk·(sr − sp), the derivative of the estimate a = mm/(2 sin χ) with respect to the adopted focus position sp is a·kk·cot χ. Here kk is the defocus coefficient. -/
theorem single_image_amplitude_derivative_wrt_adopted_focus (kk mm sp sr : ℝ) (hkk : 0 < kk) (hmm : 0 < mm) (hsp : 0 < sp) (hsr : 0 < sr)
    (hne : 2 * sin (kk * (sr - sp)) ≠ 0) (hne1 : sin (kk * (sr - sp)) ≠ 0) :
    deriv (fun sp ↦ mm / (2 * sin (kk * (sr - sp)))) sp = mm / (2 * sin (kk * (sr - sp))) * kk * cos (kk * (sr - sp)) / sin (kk * (sr - sp)) := by
  have hder : HasDerivAt (fun sp ↦ mm / (2 * sin (kk * (sr - sp)))) _ sp :=
    (hasDerivAt_const _ mm).fun_div ((((hasDerivAt_id' _).const_sub sr).const_mul kk).sin.const_mul 2) hne
  rw [hder.deriv]
  ring

end PhaseErrorAndFocusSensitivityFor
